import Mathlib

/-!
# Three-Beam Interference: Pattern Shift, Contrast and Unequal Amplitudes

Three mutually coherent scalar plane waves interfere. Their transverse wavevectors have equal length q and directions 120° apart. Intensity is the squared modulus of the total field, in units of the intensity of a single beam of unit amplitude.

For three beams of unit amplitude, X and Y are q times the transverse position coordinates, with X along the transverse direction of beam 1. P1, P2 and P3 are the position-dependent phases of the beams, and d1, d2 and d3 are extra constant phases. tx and ty are q times the components of the pattern displacement, and shifted is the intensity without extra phases at (X − tx, Y − ty).

For unequal beams, x is the amplitude of beam 3, while beams 1 and 2 keep unit amplitude. Beams 1 and 2 are in phase on their bright fringes and in antiphase on their dark fringes.
-/

open Real

namespace ThreeBeamInterferencePatternShiftContrast

/-- Adding constant phases d1, d2 and d3 to three beams of equal amplitude translates the intensity pattern by (tx, ty) in the scaled coordinates, without changing its shape. -/
theorem beam_phases_translate_intensity_pattern (X Y d1 d2 d3 P1 P2 P3 tx ty shifted : ℝ) (eP1 : P1 = X)
    (eP2 : P2 = (-X) / 2 + √3 * Y / 2) (eP3 : P3 = (-X) / 2 - √3 * Y / 2)
    (etx : tx = (-(2 / 3)) * (d1 - d2 / 2 - d3 / 2))
    (ety : ty = (-(2 / 3)) * (√3 / 2) * (d2 - d3))
    (eshifted : shifted = 3 + 2 * cos (3 * (X - tx) / 2 - √3 * (Y - ty) / 2) + 2 * cos (√3 * (Y - ty)) + 2 * cos (3 * (X - tx) / 2 + √3 * (Y - ty) / 2)) :
    3 + 2 * cos (P1 - P2 + d1 - d2) + 2 * cos (P2 - P3 + d2 - d3) + 2 * cos (P1 - P3 + d1 - d3) = shifted := by
  subst eshifted ety etx eP3 eP2 eP1
  grind

/-- With maximum intensity (2 + x)² and minimum intensity (2 − x)² along a bright fringe of beams 1 and 2, the contrast, their difference divided by their sum, is 4x/(4 + x²). -/
theorem bright_fringe_contrast_eq (x : ℝ) (hx : 0 < x) (hne : (2 + x) ^ 2 + (2 - x) ^ 2 ≠ 0) :
    ((2 + x) ^ 2 - (2 - x) ^ 2) / ((2 + x) ^ 2 + (2 - x) ^ 2) = 4 * x / (4 + x ^ 2) := by
  field_simp
  ring

/-- The minimum intensity (2 − x)² along a bright fringe of beams 1 and 2, minus the intensity x² on a dark fringe, equals 4(1 − x). -/
theorem bright_fringe_minimum_sub_dark_fringe_intensity (x : ℝ) (hx : 0 < x) :
    (2 - x) ^ 2 - x ^ 2 = 4 * (1 - x) := by
  ring

end ThreeBeamInterferencePatternShiftContrast
